import Mathlib

/-!
# Spin-density factor in the plane-wave cutoff tail of the MP2 correlation energy

Pair densities of an insulating crystal are expanded in auxiliary plane waves up to a cutoff wave vector G_c. The mean-field Hamiltonian is real and spin-diagonal, the occupied orbitals contain only wave vectors far below G_c, and the high unoccupied states are free-electron plane waves. To leading order in 1/G_c, the truncated MP2 correlation energy then exceeds its limit by (4E_h/3G_c³) ∫ [n² − n↑² − n↓²] d³r. Here E_h is the Hartree energy, n↑ and n↓ are the spin densities, and n = n↑ + n↓. The term n² is the direct contribution, which alone gives the RPA tail; the subtracted terms come from second-order exchange. The theorems concern the algebra of this integrand at one point. In them, nu is n↑, nd is n↓, and nn is the total density n of a closed shell, all taken positive.
-/

open Real

namespace SpinDensityFactorInThePlane

/-- The squared total density minus the squares of the two spin densities equals twice the product of the spin densities: (n↑ + n↓)² − n↑² − n↓² = 2n↑n↓. -/
theorem mp2_tail_integrand_eq_twice_product_of_spin_densities (nu nd : ℝ) (hnu : 0 < nu) (hnd : 0 < nd) :
    (nu + nd) ^ 2 - nu ^ 2 - nd ^ 2 = 2 * nu * nd := by
  ring

/-- For a closed shell, with n↑ = n↓ = n/2, the integrand (n↑ + n↓)² − n↑² − n↓² equals n²/2, half the direct term n². -/
theorem closed_shell_mp2_tail_integrand_eq_half_density_squared (nn : ℝ) (hnn : 0 < nn) :
    (nn / 2 + nn / 2) ^ 2 - (nn / 2) ^ 2 - (nn / 2) ^ 2 = nn ^ 2 / 2 := by
  ring

end SpinDensityFactorInThePlane
